import Mathlib

/-!
# Removing a residual gradient along a bond: valence and Simons–Parr–Finlan coordinates

A bond has length rr and reference length r0, where the potential need not be stationary: its first four derivatives with respect to rr there are g, f2, f3, f4. The valence coordinate is Δ = rr − r0; the Simons–Parr–Finlan (SPF) coordinate is rho = Δ/rr, so Δ = r0·rho/(1 − rho). The gradient is removed by subtracting g·Δ (valence shift) or g·r0·rho (SPF shift).

The diatomic Morse model is g·Δ + k·y²/2 with y = (1 − exp(−aa·Δ))/aa, curvature k at r0 and range parameter aa. Taken as given are its minimum at Δ = δr(g) = −log((1 + √(1 + 4·aa·g/k))/2)/aa, its curvature k + 2g/r0 at r0 after the SPF shift, and a harmonic frequency proportional to the square root of the curvature. Finally, eps is the coefficient of an error eps/rr in a potential.
-/

open Real

namespace RemovingAResidualGradientAlongA

/-- For positive r0, g and f2, the quartic bond potential g·Δ + f2·Δ²/2 + f3·Δ³/6 + f4·Δ⁴/24, written in the SPF coordinate, has derivative r0·g with respect to rho at rho = 0. -/
theorem spf_gradient_eq_reference_length_mul_valence_gradient (r0 g f2 f3 f4 : ℝ) (hr0 : 0 < r0) (hg : 0 < g) (hf2 : 0 < f2) :
    deriv (fun rho ↦ g * (r0 * rho / (1 - rho)) + f2 * (r0 * rho / (1 - rho)) ^ 2 / 2 + f3 * (r0 * rho / (1 - rho)) ^ 3 / 6 + f4 * (r0 * rho / (1 - rho)) ^ 4 / 24) 0 = r0 * g := by
  have hder : HasDerivAt (fun rho ↦ g * (r0 * rho / (1 - rho)) + f2 * (r0 * rho / (1 - rho)) ^ 2 / 2 + f3 * (r0 * rho / (1 - rho)) ^ 3 / 6 + f4 * (r0 * rho / (1 - rho)) ^ 4 / 24) _ 0 :=
    ((((((hasDerivAt_id' _).const_mul r0).fun_div ((hasDerivAt_id' _).const_sub 1) (by positivity)).const_mul g).fun_add ((((((hasDerivAt_id' _).const_mul r0).fun_div ((hasDerivAt_id' _).const_sub 1) (by positivity)).fun_pow 2).const_mul f2).div_const 2)).fun_add ((((((hasDerivAt_id' _).const_mul r0).fun_div ((hasDerivAt_id' _).const_sub 1) (by positivity)).fun_pow 3).const_mul f3).div_const 6)).fun_add ((((((hasDerivAt_id' _).const_mul r0).fun_div ((hasDerivAt_id' _).const_sub 1) (by positivity)).fun_pow 4).const_mul f4).div_const 24)
  rw [hder.deriv]
  ring

/-- For positive r0, rr and g, the term g·Δ subtracted in the valence shift exceeds the term g·r0·rho subtracted in the SPF shift by g·Δ²/rr. -/
theorem valence_minus_spf_shift_term_eq_gradient_mul_displacement_sq_div_length (r0 g rr : ℝ) (hr0 : 0 < r0) (hg : 0 < g) (hrr : 0 < rr) :
    g * (rr - r0) - g * r0 * (rr - r0) / rr = g * (rr - r0) ^ 2 / rr := by
  field_simp

/-- For positive k and aa, the expression δr(g) for the displacement of the minimum in the Morse model has derivative −1/k with respect to g at g = 0. -/
theorem morse_minimum_displacement_slope_eq_neg_inverse_curvature (k aa : ℝ) (hk : 0 < k) (haa : 0 < aa) :
    deriv (fun g ↦ (-log ((1 + √(1 + 4 * aa * g / k)) / 2)) / aa) 0 = (-1) / k := by
  have hder : HasDerivAt (fun g ↦ (-log ((1 + √(1 + 4 * aa * g / k)) / 2)) / aa) _ 0 :=
    ((((((((hasDerivAt_id' _).const_mul (4 * aa)).div_const k).const_add 1).sqrt (by positivity)).const_add 1).div_const 2).log (by positivity)).fun_neg.div_const aa
  rw [hder.deriv]
  grind

/-- For positive r0, k and aa, the derivative with respect to g at g = 0 of √((k + 2g/r0)/k), the ratio of the frequencies at r0 after and before the SPF shift, equals −1/r0 times that of the displacement δr(g) in the Morse model. -/
theorem spf_frequency_ratio_slope_eq_neg_displacement_slope_div_length (r0 k aa : ℝ) (hr0 : 0 < r0) (hk : 0 < k) (haa : 0 < aa) :
    deriv (fun g ↦ √((k + 2 * g / r0) / k)) 0 = (-deriv (fun g ↦ (-log ((1 + √(1 + 4 * aa * g / k)) / 2)) / aa) 0) / r0 := by
  have hder1 : HasDerivAt (fun g ↦ √((k + 2 * g / r0) / k)) _ 0 :=
    (((((hasDerivAt_id' _).const_mul 2).div_const r0).const_add k).div_const k).sqrt (by positivity)
  have hder2 : HasDerivAt (fun g ↦ (-log ((1 + √(1 + 4 * aa * g / k)) / 2)) / aa) _ 0 :=
    ((((((((hasDerivAt_id' _).const_mul (4 * aa)).div_const k).const_add 1).sqrt (by positivity)).const_add 1).div_const 2).log (by positivity)).fun_neg.div_const aa
  rw [hder1.deriv, hder2.deriv]
  grind

/-- For positive r0, eps and rr, subtracting from the error eps/rr its SPF shift term (its derivative with respect to rr at r0, times r0·rho) leaves the constant eps/r0. -/
theorem spf_shift_reduces_inverse_length_error_to_constant (r0 eps rr : ℝ) (hr0 : 0 < r0) (heps : 0 < eps) (hrr : 0 < rr) :
    eps / rr - deriv (fun rr ↦ eps / rr) r0 * r0 * (1 - r0 / rr) = eps / r0 := by
  have hder : HasDerivAt (fun rr ↦ eps / rr) _ r0 :=
    (hasDerivAt_const _ eps).fun_div (hasDerivAt_id' _) (by positivity)
  rw [hder.deriv]
  field_simp
  ring

end RemovingAResidualGradientAlongA
